import Mathlib

/-!
# Nucleation wait and growth speed of a grey tin front

Grey tin grows from white tin at uniform temperature Ts below the equilibrium temperature T0s. The molar enthalpy difference Hs (white minus grey), entropy difference, molar crossing barrier Qs and rate prefactors are constant; elastic energy is neglected. Rs is the gas constant, u = 1 − Ts/T0s, qs = Qs/(Rs·T0s), es = Hs/Qs, ys = (Qs/Rs)(1/Ts − 1/T0s). Transformation releases Gibbs energy ΔG = Hs·u per mole, dg per volume.

A spherical-cap nucleus has contact-angle cosine cs, shape factor ff, white–grey interface energy sg and barrier W*, with W*/(k_B·T0s) = bs/u². The mean nucleation wait τ obeys ln(τ/τ₀) = (qs + bs/u²)/(1 − u).

An existing planar front advances by single-atom exchanges at a speed proportional to exp(−Qs/(Rs·Ts))·(1 − exp(−z)), where z = ΔG/(Rs·Ts) = es·ys (two-rate law). The linear law replaces 1 − exp(−z) by z.
-/

open Real

namespace NucleationWaitAndGrowthSpeedOf

/-- For a spherical cap of unit radius of curvature with cs > 0, the curved area minus cs times the base area, divided by the full sphere's area 4π, equals the shape factor (2 + cs)(1 − cs)²/4. -/
theorem cap_shape_factor_from_areas (cs : ℝ) (hcs : 0 < cs) :
    (2 * π * (1 - cs) - π * (1 - cs ^ 2) * cs) / (4 * π) = (2 + cs) * (1 - cs) ^ 2 / 4 := by
  field_simp
  ring

/-- At the critical radius r = 2·sg/dg, the work ff·(4πr²·sg − 4πr³·dg/3) of forming a cap equals 16π·ff·sg³/(3·dg²). -/
theorem cap_work_at_critical_radius (dg sg ff : ℝ) (hdg : 0 < dg) (hsg : 0 < sg) (hff : 0 < ff) :
    ff * (4 * π * (2 * sg / dg) ^ 2 * sg - 4 * π * (2 * sg / dg) ^ 3 * dg / 3) = 16 * π * ff * sg ^ 3 / (3 * dg ^ 2) := by
  field_simp
  ring

/-- The derivative of ln(τ/τ₀) with respect to the reduced undercooling u is P(u)/(u³(1 − u)²), with the cubic P(u) = qs·u³ + 3·bs·u − 2·bs. -/
theorem deriv_log_nucleation_wait_wrt_undercooling (qs bs u : ℝ) (hqs : 0 < qs) (hbs : 0 < bs) (hu : 0 < u) (hne : 1 - u ≠ 0)
    (hne1 : u ^ 3 * (1 - u) ^ 2 ≠ 0) :
    deriv (fun u ↦ (qs + bs / u ^ 2) / (1 - u)) u = (qs * u ^ 3 + 3 * bs * u - 2 * bs) / (u ^ 3 * (1 - u) ^ 2) := by
  have hder : HasDerivAt (fun u ↦ (qs + bs / u ^ 2) / (1 - u)) _ u :=
    (((hasDerivAt_const _ bs).fun_div ((hasDerivAt_id' _).fun_pow 2) (by positivity)).const_add qs).fun_div ((hasDerivAt_id' _).const_sub 1) hne
  rw [hder.deriv]
  field_simp
  ring

/-- The reduced driving force z = ΔG/(Rs·Ts), with ΔG = Hs·(1 − Ts/T0s), equals (Hs/Rs)(1/Ts − 1/T0s). -/
theorem reduced_driving_force_in_inverse_temperature (Ts T0s Rs Hs : ℝ) (hTs : 0 < Ts) (hT0s : 0 < T0s) (hRs : 0 < Rs) (hHs : 0 < Hs) :
    Hs * (1 - Ts / T0s) / (Rs * Ts) = Hs / Rs * (1 / Ts - 1 / T0s) := by
  field_simp

/-- The speed of the linear law, which is ys·exp(−ys) up to a constant factor, has the derivative (1 − ys)·exp(−ys) with respect to ys, up to the same factor. -/
theorem deriv_scaled_linear_growth_speed (ys : ℝ) (hys : 0 < ys) :
    deriv (fun ys ↦ ys * exp (-ys)) ys = (1 - ys) * exp (-ys) := by
  have hder : HasDerivAt (fun ys ↦ ys * exp (-ys)) _ ys :=
    (hasDerivAt_id' _).fun_mul (hasDerivAt_id' _).fun_neg.exp
  rw [hder.deriv]
  ring

/-- The logarithmic derivative of the reduced driving force z = es·ys with respect to ys is 1/ys. -/
theorem log_deriv_reduced_driving_force (es ys : ℝ) (hes : 0 < es) (hys : 0 < ys) :
    deriv (fun ys ↦ es * ys) ys / (es * ys) = 1 / ys := by
  have hder : HasDerivAt (fun ys ↦ es * ys) _ ys :=
    (hasDerivAt_id' _).const_mul es
  rw [hder.deriv]
  field_simp

/-- The logarithmic derivative of the barrier-crossing factor exp(−qs − ys) with respect to ys is −1. -/
theorem log_deriv_crossing_factor (qs ys : ℝ) (hqs : 0 < qs) (hys : 0 < ys) :
    deriv (fun ys ↦ exp ((-qs) - ys)) ys / exp ((-qs) - ys) = -1 := by
  have hder : HasDerivAt (fun ys ↦ exp ((-qs) - ys)) _ ys :=
    ((hasDerivAt_id' _).const_sub (-qs)).exp
  rw [hder.deriv]
  field_simp

/-- Without its constant factor, the speed of the two-rate law is exp(−ys)·(1 − exp(−es·ys)). Its derivative with respect to ys is exp(−ys)·((1 + es)·exp(−es·ys) − 1). -/
theorem deriv_scaled_two_rate_growth_speed (es ys : ℝ) (hes : 0 < es) (hys : 0 < ys) :
    deriv (fun ys ↦ exp (-ys) * (1 - exp ((-es) * ys))) ys = exp (-ys) * ((1 + es) * exp ((-es) * ys) - 1) := by
  have hder : HasDerivAt (fun ys ↦ exp (-ys) * (1 - exp ((-es) * ys))) _ ys :=
    (hasDerivAt_id' _).fun_neg.exp.fun_mul (((hasDerivAt_id' _).const_mul (-es)).exp.const_sub 1)
  rw [hder.deriv]
  ring

/-- Without its constant factor, the speed of the linear law is exp(−Qs/(Rs·Ts))·(1/Ts − 1/T0s). Its derivative with respect to the temperature Ts is exp(−Qs/(Rs·Ts))·((Qs/Rs)(1/Ts − 1/T0s) − 1)/Ts². -/
theorem deriv_linear_growth_speed_wrt_temperature (Ts T0s Qs Rs : ℝ) (hTs : 0 < Ts) (hT0s : 0 < T0s) (hQs : 0 < Qs) (hRs : 0 < Rs) :
    deriv (fun Ts ↦ exp ((-Qs) / (Rs * Ts)) * (1 / Ts - 1 / T0s)) Ts = exp ((-Qs) / (Rs * Ts)) * (Qs / Rs * (1 / Ts - 1 / T0s) - 1) / Ts ^ 2 := by
  have hder : HasDerivAt (fun Ts ↦ exp ((-Qs) / (Rs * Ts)) * (1 / Ts - 1 / T0s)) _ Ts :=
    ((hasDerivAt_const _ (-Qs)).fun_div ((hasDerivAt_id' _).const_mul Rs) (by positivity)).exp.fun_mul (((hasDerivAt_const _ 1).fun_div (hasDerivAt_id' _) (by positivity)).sub_const (1 / T0s))
  rw [hder.deriv]
  field_simp
  ring

/-- At u = 1/(qs + 1), the undercooling where the linear law peaks, the cubic P(u) = qs·u³ + 3·bs·u − 2·bs from the slope of the log nucleation wait equals qs/(qs + 1)³ − bs·(2·qs − 1)/(qs + 1). -/
theorem nucleation_cubic_at_fastest_growth_undercooling (qs bs : ℝ) (hqs : 0 < qs) (hbs : 0 < bs) :
    qs * (1 / (qs + 1)) ^ 3 + 3 * bs * (1 / (qs + 1)) - 2 * bs = qs / (qs + 1) ^ 3 - bs * (2 * qs - 1) / (qs + 1) := by
  field_simp
  ring

end NucleationWaitAndGrowthSpeedOf
